import Mathlib

/-!
# Squeezing a drum mode with a two-tone-driven cavity: decay rates and stationary variance

A drum mode b (energy damping rate gm, bath occupation ns) couples to a cavity (energy loss rate k, vacuum bath) driven on its lower and upper mechanical sidebands with couplings G₋ > G₊. The coupling is linearized, oscillating terms are dropped, and the baths are independent and Markovian. The effective coupling is g = √(G₋² − G₊²), the squeezing parameter rr obeys tanh rr = G₊/G₋, and Gs = 4g²/k is the cavity-induced damping rate.

The following results of the Langevin equations are taken as given. Free solutions for the quadrature X = b + b† (vacuum variance 1, thermal variance 2ns + 1) go as exp(−λt), with λ = (k + gm)/4 ∓ √((k − gm)²/16 − g²). The stationary variance of X is Vs, and V0s is its limit for k → ∞ at fixed Gs, gm, ns and rr.
-/

open Real

namespace SqueezingADrumModeWithA

/-- For positive k, g and gm, the product of the two decay rates λ, written as the difference of squares ((k + gm)/4)² − ((k − gm)²/16 − g²), equals k(4g²/k + gm)/4. -/
theorem product_of_decay_rates (k g gm : ℝ) (hk : 0 < k) (hg : 0 < g) (hgm : 0 < gm) :
    ((k + gm) / 4) ^ 2 - ((k - gm) ^ 2 / 16 - g ^ 2) = k * (4 * g ^ 2 / k + gm) / 4 := by
  field_simp
  ring

/-- For positive k, gm, rr, Gs and ns, let V0s = (gm(2ns + 1) + Gs·exp(−2rr))/(gm + Gs) and Vs = (k·V0s + gm(2ns + 1))/(k + gm). Then the stationary variance minus its fast-cavity limit, Vs − V0s, equals gm(2ns + 1 − V0s)/(k + gm). -/
theorem stationary_variance_minus_fast_cavity_limit (k gm rr Gs ns V0s Vs : ℝ) (hk : 0 < k) (hgm : 0 < gm) (hrr : 0 < rr) (hGs : 0 < Gs)
    (hns : 0 < ns) (eV0s : V0s = (gm * (2 * ns + 1) + Gs * exp ((-2) * rr)) / (gm + Gs))
    (eVs : Vs = (k * V0s + gm * (2 * ns + 1)) / (k + gm)) :
    Vs - V0s = gm * (2 * ns + 1 - V0s) / (k + gm) := by
  subst eVs eV0s
  field_simp
  ring

end SqueezingADrumModeWithA
